import Mathlib

/-!
# Kinetic inductance, quantum capacitance and driven electron densities in a metallic ribbon

A metallic ribbon has M identical channels, each with one spin and one subband. Every channel has a right-moving and a left-moving branch with linear dispersion and common speed v. Planck's constant is hh, and an electron carries the charge −q. The kinetic inductance per length is Ls = hh/(2·M·q²·v), and the quantum capacitance per length is Cs = 2·M·q²/(hh·v); both formulas are premises.

For the motion without collisions, Ef = E0·cos(kk·x − w·t) is the total electric field along the ribbon at position x and time t, with amplitude E0, wavenumber kk and angular frequency w. The densities n are excess electron numbers per length on one branch of one channel, relative to the neutral ribbon.
-/

open Real

namespace KineticInductanceQuantumCapacitanceAndDriven

/-- The product of the kinetic inductance and the quantum capacitance, each per length, is 1/v², whatever the number of channels. -/
theorem kinetic_inductance_mul_quantum_capacitance (hh q v M Cs Ls : ℝ) (hhh : 0 < hh) (hq : 0 < q) (hv : 0 < v) (hM : 0 < M)
    (eCs : Cs = 2 * M * q ^ 2 / (hh * v)) (eLs : Ls = hh / (2 * M * q ^ 2 * v)) :
    Ls * Cs = 1 / v ^ 2 := by
  subst eLs eCs
  field_simp

/-- For w ≠ v·kk, the right-mover density n = q·E0/(hh·(w − v·kk))·sin(kk·x − w·t) satisfies ∂n/∂t + v·∂n/∂x = −q·Ef/hh in the travelling-wave field. -/
theorem right_mover_density_satisfies_branch_equation (hh q v w kk E0 x t Ef : ℝ) (hhh : 0 < hh) (hq : 0 < q) (hv : 0 < v) (hw : 0 < w)
    (hkk : 0 < kk) (hE0 : 0 < E0) (hne : hh * (w - v * kk) ≠ 0)
    (eEf : Ef = E0 * cos (kk * x - w * t)) :
    deriv (fun t ↦ q * E0 / (hh * (w - v * kk)) * sin (kk * x - w * t)) t + v * deriv (fun x ↦ q * E0 / (hh * (w - v * kk)) * sin (kk * x - w * t)) x = (-q) * Ef / hh := by
  subst eEf
  have hder1 : HasDerivAt (fun t ↦ q * E0 / (hh * (w - v * kk)) * sin (kk * x - w * t)) _ t :=
    (((hasDerivAt_id' _).const_mul w).const_sub (kk * x)).sin.const_mul (q * E0 / (hh * (w - v * kk)))
  have hder2 : HasDerivAt (fun x ↦ q * E0 / (hh * (w - v * kk)) * sin (kk * x - w * t)) _ x :=
    (((hasDerivAt_id' _).const_mul kk).sub_const (w * t)).sin.const_mul (q * E0 / (hh * (w - v * kk)))
  rw [hder1.deriv, hder2.deriv]
  grind

/-- The left-mover density n = −q·E0/(hh·(w + v·kk))·sin(kk·x − w·t) satisfies ∂n/∂t − v·∂n/∂x = q·Ef/hh in the travelling-wave field. -/
theorem left_mover_density_satisfies_branch_equation (hh q v w kk E0 x t Ef : ℝ) (hhh : 0 < hh) (hq : 0 < q) (hv : 0 < v) (hw : 0 < w)
    (hkk : 0 < kk) (hE0 : 0 < E0) (eEf : Ef = E0 * cos (kk * x - w * t)) :
    deriv (fun t ↦ (-q) * E0 / (hh * (w + v * kk)) * sin (kk * x - w * t)) t - v * deriv (fun x ↦ (-q) * E0 / (hh * (w + v * kk)) * sin (kk * x - w * t)) x = q * Ef / hh := by
  subst eEf
  have hder1 : HasDerivAt (fun t ↦ (-q) * E0 / (hh * (w + v * kk)) * sin (kk * x - w * t)) _ t :=
    (((hasDerivAt_id' _).const_mul w).const_sub (kk * x)).sin.const_mul ((-q) * E0 / (hh * (w + v * kk)))
  have hder2 : HasDerivAt (fun x ↦ (-q) * E0 / (hh * (w + v * kk)) * sin (kk * x - w * t)) _ x :=
    (((hasDerivAt_id' _).const_mul kk).sub_const (w * t)).sin.const_mul ((-q) * E0 / (hh * (w + v * kk)))
  rw [hder1.deriv, hder2.deriv]
  field_simp
  ring

end KineticInductanceQuantumCapacitanceAndDriven
